import Mathlib

/-!
# Coverage balance and rate slopes in a two-step model of silicon deposition

In an assumed mechanism of silicon deposition, a constant number of equivalent sites are each free (∗) or passivated (Cl₂∗). Step 1 is SiCl₂(g) + ∗ ⇌ Si(s) + Cl₂∗; step 2 is Cl₂∗ + H₂(g) ⇌ ∗ + 2 HCl(g). Temperature and partial pressures are constant, solid silicon has activity 1, and both steps follow mass action.

Here x is the coverage, the fraction of passivated sites. The positive forward frequencies a1, a2 and reverse frequencies b1, b2 of steps 1 and 2 include the partial pressures. Further, s1 = a1 + b1, s2 = a2 + b2 and Ds = s1 + s2.

For independent sites, the net rates per site are r₁ = a1·(1−x) − b1·x and r₂ = a2·x − b2·(1−x); the coverage changes at the rate r₁ − r₂. Repulsion between passivated sites, of dimensionless strength y > 0, is modelled by replacing their activity x with x·exp(y·x) in both steps.
-/

open Real

namespace CoverageBalanceAndRateSlopesIn

/-- For independent sites, the difference r₁ − r₂ of the net rates of the two steps equals a1 + b2 − Ds·x. -/
theorem coverage_balance_linear_in_coverage (a1 b1 a2 b2 x s1 s2 Ds : ℝ) (ha1 : 0 < a1) (hb1 : 0 < b1) (ha2 : 0 < a2) (hb2 : 0 < b2)
    (hx : 0 < x) (es1 : s1 = a1 + b1) (es2 : s2 = a2 + b2) (eDs : Ds = s1 + s2) :
    a1 * (1 - x) - b1 * x - (a2 * x - b2 * (1 - x)) = a1 + b2 - Ds * x := by
  subst eDs es2 es1
  ring

/-- For independent sites, the derivative of r₁ − r₂ with respect to the coverage x is −Ds, minus the sum of all four forward and reverse frequencies. -/
theorem coverage_balance_slope_eq_neg_total_frequency (a1 b1 a2 b2 x s1 s2 Ds : ℝ) (ha1 : 0 < a1) (hb1 : 0 < b1) (ha2 : 0 < a2) (hb2 : 0 < b2)
    (hx : 0 < x) (es1 : s1 = a1 + b1) (es2 : s2 = a2 + b2) (eDs : Ds = s1 + s2) :
    deriv (fun x ↦ a1 * (1 - x) - b1 * x - (a2 * x - b2 * (1 - x))) x = -Ds := by
  subst eDs es2 es1
  have hder : HasDerivAt (fun x ↦ a1 * (1 - x) - b1 * x - (a2 * x - b2 * (1 - x))) _ x :=
    ((((hasDerivAt_id' _).const_sub 1).const_mul a1).fun_sub ((hasDerivAt_id' _).const_mul b1)).fun_sub (((hasDerivAt_id' _).const_mul a2).fun_sub (((hasDerivAt_id' _).const_sub 1).const_mul b2))
  rw [hder.deriv]
  ring

/-- With repulsion between passivated sites, minus the derivative of the net rate of step 1 with respect to the coverage x equals a1 + b1·(1 + y·x)·exp(y·x). -/
theorem deposition_step_neg_slope_with_repulsion (a1 b1 y x : ℝ) (ha1 : 0 < a1) (hb1 : 0 < b1) (hy : 0 < y) (hx : 0 < x) :
    -deriv (fun x ↦ a1 * (1 - x) - b1 * x * exp (y * x)) x = a1 + b1 * (1 + y * x) * exp (y * x) := by
  have hder : HasDerivAt (fun x ↦ a1 * (1 - x) - b1 * x * exp (y * x)) _ x :=
    (((hasDerivAt_id' _).const_sub 1).const_mul a1).fun_sub (((hasDerivAt_id' _).const_mul b1).fun_mul ((hasDerivAt_id' _).const_mul y).exp)
  rw [hder.deriv]
  ring

/-- With repulsion between passivated sites, the derivative of the net rate of step 2 with respect to the coverage x equals b2 + a2·(1 + y·x)·exp(y·x). -/
theorem ligand_removal_step_slope_with_repulsion (a2 b2 y x : ℝ) (ha2 : 0 < a2) (hb2 : 0 < b2) (hy : 0 < y) (hx : 0 < x) :
    deriv (fun x ↦ a2 * x * exp (y * x) - b2 * (1 - x)) x = b2 + a2 * (1 + y * x) * exp (y * x) := by
  have hder : HasDerivAt (fun x ↦ a2 * x * exp (y * x) - b2 * (1 - x)) _ x :=
    (((hasDerivAt_id' _).const_mul a2).fun_mul ((hasDerivAt_id' _).const_mul y).exp).fun_sub (((hasDerivAt_id' _).const_sub 1).const_mul b2)
  rw [hder.deriv]
  ring

end CoverageBalanceAndRateSlopesIn
